import Mathlib

/-!
# Fluorine yield of the dissociation CF₄ → CF₃ → CF₂ in a stirred reactor

A perfectly mixed plasma reactor in steady state is fed with CF₄. The steps CF₄ → CF₃ + F and CF₃ → CF₂ + F have the same constant frequency K per molecule. CF₂ does not dissociate, nothing recombines, and every species is pumped away with frequency 1/τ, where τ is the residence time. The only variable is x = Kτ > 0.

The steady-state balances give the shares of carbon in CF₄, CF₃ and CF₂ as 1/(1+x), x/(1+x)² and x²/(1+x)². The ratio x/(1+x) is the probability that a CF₄ or CF₃ molecule dissociates before it is pumped away. The yield, the mean number of F atoms released per feed molecule, is Y₂ = x(1 − (x/(1+x))²). The theorems are algebraic identities for these expressions, which are taken as given.
-/

open Real

namespace FluorineYieldOfTheDissociationCf

/-- Per feed molecule, the fluorine still bound in CF₄, CF₃ and CF₂, (4(1+x) + 3x + 2x²)/(1+x)², and the released fluorine Y₂ add up to four atoms. -/
theorem bound_plus_released_fluorine_eq_four (x : ℝ) (hx : 0 < x) :
    (4 * (1 + x) + 3 * x + 2 * x ^ 2) / (1 + x) ^ 2 + x * (1 - (x / (1 + x)) ^ 2) = 4 := by
  field_simp
  ring

/-- The yield Y₂ falls short of x = Kτ by exactly x³/(1+x)². -/
theorem yield_shortfall_from_k_tau (x : ℝ) (hx : 0 < x) :
    x - x * (1 - (x / (1 + x)) ^ 2) = x ^ 3 / (1 + x) ^ 2 := by
  field_simp
  ring

/-- The yield Y₂ falls short of two F atoms per feed molecule by exactly (2 + 3x)/(1+x)². -/
theorem yield_shortfall_from_two (x : ℝ) (hx : 0 < x) :
    2 - x * (1 - (x / (1 + x)) ^ 2) = (2 + 3 * x) / (1 + x) ^ 2 := by
  field_simp
  ring

end FluorineYieldOfTheDissociationCf
